import Mathlib

/-!
# Onset voltage of a needle liquid-metal ion source

A hyperboloidal needle (apex radius rs, distance ds from a planar extractor) at fixed voltage carries a thin conducting film of surface tension γ, fed at zero pressure. At onset the field starts drawing liquid outward. Units have γ = ε₀ = 1.

The focal height is aS, the needle's spheroidal coordinate is etaS, and ellS = rs·ds/aS. At distance ρ from the axis, q = √(1+ρ²/ellS²).

The following are taken as given. The field is that of an axial line charge of density λ and its image; with t = λ/(4πε₀), the apex field is 2t/ellS. The onset value of t is sv = ellS/√rs. A small displacement w toward the extractor changes the free energy by 2π∫Kw dq, with kernel K = sv²(1+1/q²) − 2t²/q. For rs ≪ ds, the onset voltage is Vsym = ln(4ds/rs)·√rs.
-/

open Real

namespace OnsetVoltageOfANeedleLiquid

/-- With focal height aS = √(ds(ds+rs)) and needle coordinate etaS = ds/aS, the product aS(1 − etaS²) equals the apex radius times etaS. -/
theorem focal_height_and_apex_radius_relation (rs ds aS etaS : ℝ) (hrs : 0 < rs) (hds : 0 < ds) (eaS : aS = √(ds * (ds + rs)))
    (eetaS : etaS = ds / aS) :
    aS * (1 - etaS ^ 2) = rs * etaS := by
  subst eetaS eaS
  field_simp
  rw [Real.sq_sqrt (by positivity)]
  ring

/-- For q > 0, the factor q + 1/q in the capillary pressure equals its apex value 2 plus (q − 1)²/q. -/
theorem capillary_factor_eq_apex_value_plus_square_term (q : ℝ) (hq : 0 < q) :
    q + 1 / q = 2 + (q - 1) ^ 2 / q := by
  field_simp
  ring

/-- The free-energy kernel, a surface-tension term minus an electrostatic term, equals sv²(q − 1)²/q² plus 2(sv² − t²)/q. -/
theorem free_energy_kernel_decomposition (sv t q : ℝ) (hsv : 0 < sv) (ht : 0 < t) (hq : 0 < q) :
    sv ^ 2 * (1 + 1 / q ^ 2) - 2 * t ^ 2 / q = sv ^ 2 * (q - 1) ^ 2 / q ^ 2 + 2 * (sv ^ 2 - t ^ 2) / q := by
  field_simp
  ring

/-- The logarithmic derivative of the onset voltage Vsym with respect to the apex radius at fixed gap, (rs/Vsym)·∂Vsym/∂rs, is 1/2 − 1/ln(4ds/rs). -/
theorem onset_voltage_sensitivity_to_apex_radius (rs ds Vsym : ℝ) (hrs : 0 < rs) (hds : 0 < ds) (hne : Vsym ≠ 0)
    (hne1 : log (4 * ds / rs) ≠ 0) (eVsym : Vsym = log (4 * ds / rs) * √rs) :
    rs * deriv (fun rs ↦ log (4 * ds / rs) * √rs) rs / Vsym = 1 / 2 - 1 / log (4 * ds / rs) := by
  subst eVsym
  have hder : HasDerivAt (fun rs ↦ log (4 * ds / rs) * √rs) _ rs :=
    (((hasDerivAt_const _ (4 * ds)).fun_div (hasDerivAt_id' _) (by positivity)).log (by positivity)).fun_mul ((hasDerivAt_id' _).sqrt (by positivity))
  rw [hder.deriv]
  field_simp
  rw [Real.sq_sqrt (by positivity)]
  ring

/-- The logarithmic derivative of the onset voltage Vsym with respect to the gap at fixed apex radius, (ds/Vsym)·∂Vsym/∂ds, is 1/ln(4ds/rs). -/
theorem onset_voltage_sensitivity_to_gap (rs ds Vsym : ℝ) (hrs : 0 < rs) (hds : 0 < ds) (hne : Vsym ≠ 0)
    (hne1 : log (4 * ds / rs) ≠ 0) (eVsym : Vsym = log (4 * ds / rs) * √rs) :
    ds * deriv (fun ds ↦ log (4 * ds / rs) * √rs) ds / Vsym = 1 / log (4 * ds / rs) := by
  subst eVsym
  have hder : HasDerivAt (fun ds ↦ log (4 * ds / rs) * √rs) _ ds :=
    ((((hasDerivAt_id' _).const_mul 4).div_const rs).log (by positivity)).mul_const (√rs)
  rw [hder.deriv]
  field_simp

/-- The net outward load is the Maxwell stress (2t/ellS)²/(2q²) minus the capillary pressure (q + 1/q)/(rs·q²). Its negative, multiplied by the geometric weight ellS²·q, equals the decomposed free-energy kernel with sv² written as ellS²/rs. -/
theorem negative_weighted_load_eq_free_energy_kernel (rs ds t q aS ellS : ℝ) (hrs : 0 < rs) (hds : 0 < ds) (ht : 0 < t) (hq : 0 < q)
    (eaS : aS = √(ds * (ds + rs))) (eellS : ellS = rs * ds / aS) :
    (-((2 * t / ellS) ^ 2 / 2 - (q + 1 / q) / rs)) / q ^ 2 * ellS ^ 2 * q = ellS ^ 2 / rs * (q - 1) ^ 2 / q ^ 2 + 2 * (ellS ^ 2 / rs - t ^ 2) / q := by
  subst eellS eaS
  field_simp
  ring

end OnsetVoltageOfANeedleLiquid
